import Mathlib

/-!
# Electronegativity of a fluorine plasma with attachment and ion recombination

A uniform, quasineutral plasma fed with F₂ contains electrons, F⁻ and one species of singly charged positive ion. F⁻ forms only by dissociative attachment (rate coefficient k_a, F₂ density n_A) and is lost only by recombination with the positive ion (rate coefficient k_r). The electron density n is prescribed, and k_a, n_A and k_r do not depend on it.

The electronegativity is the ratio of the F⁻ density to the electron density. Its steady value is r as a function of s = k_a·n_A/(k_r·n), and rn as a function of n, with nq = k_a·n_A/k_r, so that s = nq/n.

For the approach to the steady state from a plasma without F⁻, b is the steady electronegativity, u = k_r·n·t is the dimensionless form of the time t, and yt is the electronegativity at u.
-/

open Real

namespace ElectronegativityOfAFluorinePlasmaWith

/-- The electronegativity r = (√(1 + 4s) − 1)/2 satisfies the steady-state balance of F⁻, r(1 + r) = s. -/
theorem steady_electronegativity_satisfies_balance (s r : ℝ) (hs : 0 < s) (er : r = (√(1 + 4 * s) - 1) / 2) :
    r * (1 + r) = s := by
  subst er
  grind

/-- The inverse law, which takes s = nq/n as the electronegativity, gives 1 + r times the steady value r. -/
theorem inverse_law_to_electronegativity_ratio (s r : ℝ) (hs : 0 < s) (hne : r ≠ 0) (er : r = (√(1 + 4 * s) - 1) / 2) :
    s / r = 1 + r := by
  subst er
  grind

/-- The logarithmic slope of the steady electronegativity with respect to the electron density, at fixed nq, is −(1 + rn)/(1 + 2rn). -/
theorem log_slope_of_electronegativity_in_electron_density (nq n rn : ℝ) (hnq : 0 < nq) (hn : 0 < n) (hne : rn ≠ 0) (hne1 : 1 + 2 * rn ≠ 0)
    (ern : rn = (√(1 + 4 * nq / n) - 1) / 2) :
    n * deriv (fun n ↦ (√(1 + 4 * nq / n) - 1) / 2) n / rn = (-(1 + rn)) / (1 + 2 * rn) := by
  subst ern
  have hder : HasDerivAt (fun n ↦ (√(1 + 4 * nq / n) - 1) / 2) _ n :=
    (((((hasDerivAt_const _ (4 * nq)).fun_div (hasDerivAt_id' _) (by positivity)).const_add 1).sqrt (by positivity)).sub_const 1).div_const 2
  rw [hder.deriv]
  grind

/-- The logarithmic slope of the steady F⁻ density n·rn with respect to the electron density, at fixed nq, is rn/(1 + 2rn). -/
theorem log_slope_of_negative_ion_density_in_electron_density (nq n rn : ℝ) (hnq : 0 < nq) (hn : 0 < n) (hne : n * rn ≠ 0) (hne1 : 1 + 2 * rn ≠ 0)
    (ern : rn = (√(1 + 4 * nq / n) - 1) / 2) :
    n * deriv (fun n ↦ n * ((√(1 + 4 * nq / n) - 1) / 2)) n / (n * rn) = rn / (1 + 2 * rn) := by
  subst ern
  have hder : HasDerivAt (fun n ↦ n * ((√(1 + 4 * nq / n) - 1) / 2)) _ n :=
    (hasDerivAt_id' _).fun_mul ((((((hasDerivAt_const _ (4 * nq)).fun_div (hasDerivAt_id' _) (by positivity)).const_add 1).sqrt (by positivity)).sub_const 1).div_const 2)
  rw [hder.deriv]
  grind

/-- The closed expression for the electronegativity yt at dimensionless time u satisfies the rate equation of F⁻: its derivative with respect to u is b(1 + b) − yt(1 + yt). -/
theorem transient_electronegativity_satisfies_rate_equation (b u yt : ℝ) (hb : 0 < b) (hu : 0 < u)
    (eyt : yt = b * (1 + b) * (1 - exp ((-(1 + 2 * b)) * u)) / (1 + b + b * exp ((-(1 + 2 * b)) * u))) :
    deriv (fun u ↦ b * (1 + b) * (1 - exp ((-(1 + 2 * b)) * u)) / (1 + b + b * exp ((-(1 + 2 * b)) * u))) u = b * (1 + b) - yt * (1 + yt) := by
  subst eyt
  have hder : HasDerivAt (fun u ↦ b * (1 + b) * (1 - exp ((-(1 + 2 * b)) * u)) / (1 + b + b * exp ((-(1 + 2 * b)) * u))) _ u :=
    ((((hasDerivAt_id' _).const_mul (-(1 + 2 * b))).exp.const_sub 1).const_mul (b * (1 + b))).fun_div ((((hasDerivAt_id' _).const_mul (-(1 + 2 * b))).exp.const_mul b).const_add (1 + b)) (by positivity)
  rw [hder.deriv]
  field_simp
  ring

/-- The closed expression for the time-dependent electronegativity is zero at u = 0, where F⁻ is absent. -/
theorem transient_electronegativity_starts_at_zero (b : ℝ) (hb : 0 < b) :
    b * (1 + b) * (1 - exp ((-(1 + 2 * b)) * 0)) / (1 + b + b * exp ((-(1 + 2 * b)) * 0)) = 0 := by
  norm_num

end ElectronegativityOfAFluorinePlasmaWith
